import Mathlib

/-!
# Two-body collisions: kinetic energy and the orbit of an electron near a screened donor

Two classical particles of masses m1 and m2 collide. Along one Cartesian axis, Vc is their center-of-mass velocity and gr their relative velocity (particle 2 minus particle 1). The reduced mass is μ = m1·m2/(m1 + m2).

In a model of n-type silicon, an electron of energy E and impact parameter b scatters off a fixed, screened donor. Its potential energy at distance r is −κ(1/r − 1/r₀) inside the screening radius r₀ and zero outside, with κ = e²/(4πε₀εᵣ). Define y = b/r₀ and gm = κ/(2E·r₀). Inside, the orbit is r₀/r = gm/y² + B·cos φ, with φ measured from closest approach. Matching to free flight at r = r₀, φ = φ₀ gives B·cos φ₀ = 1 − gm/y² and B·sin φ₀ = √(1 − y²)/y; these relations are taken as given.
-/

open Real

namespace TwoBodyCollisionsKineticEnergyAnd

/-- For positive masses with momentum components m1·Vc − μ·gr and m2·Vc + μ·gr, the total kinetic energy along that axis is the center-of-mass part (m1 + m2)·Vc²/2 plus the relative part μ·gr²/2. -/
theorem kinetic_energy_splits_into_center_of_mass_and_relative_parts (m1 m2 Vc gr : ℝ) (hm1 : 0 < m1) (hm2 : 0 < m2) :
    (m1 * Vc - m1 * m2 / (m1 + m2) * gr) ^ 2 / (2 * m1) + (m2 * Vc + m1 * m2 / (m1 + m2) * gr) ^ 2 / (2 * m2) = (m1 + m2) * Vc ^ 2 / 2 + m1 * m2 / (m1 + m2) * gr ^ 2 / 2 := by
  field_simp
  ring

/-- For positive y and gm, the sum (1 − gm/y²)² + (1 − y²)/y², which the matching conditions give for the squared orbit amplitude B², equals (gm² + (1 − 2·gm)·y²)/y⁴. -/
theorem screened_donor_orbit_amplitude_squared (y gm : ℝ) (hy : 0 < y) (hgm : 0 < gm) :
    (1 - gm / y ^ 2) ^ 2 + (1 - y ^ 2) / y ^ 2 = (gm ^ 2 + (1 - 2 * gm) * y ^ 2) / y ^ 4 := by
  field_simp
  ring

end TwoBodyCollisionsKineticEnergyAnd
